import Mathlib

/-!
# Electric field in the oxide at a rounded trench-gate corner

At a bottom corner of a trench gate in silicon carbide, the gate surface is a convex arc of radius r, covered by an oxide of uniform thickness t. The oxide is linear, homogeneous and free of charge. The gate surface and the semiconductor interface are equipotentials, and no field crosses the radial planes that bound the corner. V is the voltage across the oxide, positive at the gate. At distance s from the centre of the arc, the potential relative to the interface is V·log((r + t)/s)/log(1 + t/r), where log is the natural logarithm. The radial field is minus the derivative of this potential with respect to s. Ec = V/(r·log(1 + t/r)) is the field at the gate surface, and V/t is the field between parallel planes at distance t with the same voltage. x stands for the ratio t/r.
-/

open Real

namespace ElectricFieldInTheOxideAt

/-- At the gate surface, s = r, the corner potential equals the oxide voltage V. -/
theorem potential_at_gate_surface (r t V : ℝ) (hr : 0 < r) (ht : 0 < t) (hV : 0 < V) (hne : log (1 + t / r) ≠ 0) :
    V * log ((r + t) / r) / log (1 + t / r) = V := by
  grind

/-- At the semiconductor interface, s = r + t, the corner potential is zero. -/
theorem potential_at_semiconductor_interface (r t V : ℝ) (hr : 0 < r) (ht : 0 < t) (hV : 0 < V) (hne : log (1 + t / r) ≠ 0) :
    V * log ((r + t) / (r + t)) / log (1 + t / r) = 0 := by
  norm_num

/-- Minus the radial derivative of the corner potential at the gate surface equals Ec. -/
theorem field_at_gate_surface (r t V Ec : ℝ) (hr : 0 < r) (ht : 0 < t) (hV : 0 < V) (hne : r * log (1 + t / r) ≠ 0)
    (hne1 : log (1 + t / r) ≠ 0) (eEc : Ec = V / (r * log (1 + t / r))) :
    -deriv (fun s ↦ V * log ((r + t) / s) / log (1 + t / r)) r = Ec := by
  subst eEc
  have hder : HasDerivAt (fun s ↦ V * log ((r + t) / s) / log (1 + t / r)) _ r :=
    ((((hasDerivAt_const _ (r + t)).fun_div (hasDerivAt_id' _) (by positivity)).log (by positivity)).const_mul V).div_const (log (1 + t / r))
  rw [hder.deriv]
  field_simp
  ring

/-- Minus the radial derivative of the corner potential at the semiconductor interface equals V/((r + t)·log(1 + t/r)). -/
theorem field_at_semiconductor_interface (r t V : ℝ) (hr : 0 < r) (ht : 0 < t) (hV : 0 < V) (hne : log (1 + t / r) ≠ 0)
    (hne1 : (r + t) * log (1 + t / r) ≠ 0) :
    -deriv (fun s ↦ V * log ((r + t) / s) / log (1 + t / r)) (r + t) = V / ((r + t) * log (1 + t / r)) := by
  have hder : HasDerivAt (fun s ↦ V * log ((r + t) / s) / log (1 + t / r)) _ (r + t) :=
    ((((hasDerivAt_const _ (r + t)).fun_div (hasDerivAt_id' _) (by positivity)).log (by positivity)).const_mul V).div_const (log (1 + t / r))
  rw [hder.deriv]
  field_simp
  ring

/-- The ratio of the gate-surface field Ec to the planar field V/t is (t/r)/log(1 + t/r). -/
theorem enhancement_over_planar_field (r t V Ec : ℝ) (hr : 0 < r) (ht : 0 < t) (hV : 0 < V) (hne : r * log (1 + t / r) ≠ 0)
    (hne1 : log (1 + t / r) ≠ 0) (eEc : Ec = V / (r * log (1 + t / r))) :
    t / r / log (1 + t / r) = Ec / (V / t) := by
  subst eEc
  field_simp

/-- The derivative of the enhancement factor x/log(1 + x) with respect to x is (log(1 + x) − x/(1 + x))/(log(1 + x))², for x > 0. -/
theorem deriv_enhancement_factor (x : ℝ) (hx : 0 < x) (hne : log (1 + x) ≠ 0) (hne1 : (log (1 + x)) ^ 2 ≠ 0) :
    deriv (fun x ↦ x / log (1 + x)) x = (log (1 + x) - x / (1 + x)) / (log (1 + x)) ^ 2 := by
  have hder : HasDerivAt (fun x ↦ x / log (1 + x)) _ x :=
    (hasDerivAt_id' _).fun_div (((hasDerivAt_id' _).const_add 1).log (by positivity)) hne
  rw [hder.deriv]
  ring

/-- The numerator log(1 + x) − x/(1 + x) in the derivative of the enhancement factor has itself the derivative x/(1 + x)² with respect to x, for x > 0. -/
theorem deriv_numerator_of_enhancement_slope (x : ℝ) (hx : 0 < x) :
    deriv (fun x ↦ log (1 + x) - x / (1 + x)) x = x / (1 + x) ^ 2 := by
  have hder : HasDerivAt (fun x ↦ log (1 + x) - x / (1 + x)) _ x :=
    (((hasDerivAt_id' _).const_add 1).log (by positivity)).fun_sub ((hasDerivAt_id' _).fun_div ((hasDerivAt_id' _).const_add 1) (by positivity))
  rw [hder.deriv]
  field_simp
  ring

/-- At fixed gate radius and oxide voltage, the logarithmic derivative of the gate-surface field with respect to oxide thickness, (t/Ec)·∂Ec/∂t, is −(t/r)/((1 + t/r)·log(1 + t/r)). -/
theorem log_deriv_gate_field_in_oxide_thickness (r t V Ec : ℝ) (hr : 0 < r) (ht : 0 < t) (hV : 0 < V) (hne : r * log (1 + t / r) ≠ 0)
    (hne1 : Ec ≠ 0) (hne2 : (1 + t / r) * log (1 + t / r) ≠ 0)
    (eEc : Ec = V / (r * log (1 + t / r))) :
    t * deriv (fun t ↦ V / (r * log (1 + t / r))) t / Ec = (-(t / r)) / ((1 + t / r) * log (1 + t / r)) := by
  subst eEc
  have hder : HasDerivAt (fun t ↦ V / (r * log (1 + t / r))) _ t :=
    (hasDerivAt_const _ V).fun_div (((((hasDerivAt_id' _).div_const r).const_add 1).log (by positivity)).const_mul r) hne
  rw [hder.deriv]
  field_simp
  ring

end ElectricFieldInTheOxideAt
